import Mathlib

/-!
# Magnon energy in a homogeneous ferromagnetic electron gas

A ferromagnetic electron gas at zero temperature has parabolic bands with exchange splitting Ds = Δ and spin density Ms = n↑−n↓. Its transverse spin susceptibility χ at energy Es is assumed to obey 1/χ = 1/χ₀ − Ds/Ms. At zero wave vector the Kohn–Sham response is χ₀ = Ms/(Ds−Es).

With k_F and E_F the majority-band Fermi wave vector and energy, Qs = q/k_F is the reduced wave vector and ds = Δ/E_F the reduced splitting. An excitation energy E is parametrised by z through E/E_F = ds+Qs²−2·Qs·z. For full polarisation (ds ≥ 1), these results are taken as given: the spin-flip continuum occupies |z|<1; the magnon lies at z = 1/λ+λ/5+λ³/175+…, where λ = 2·Qs/ds; and it meets the continuum edge z=1 at Qs = 3·ds/4.
-/

open Real

namespace MagnonEnergyInAHomogeneousFerromagnetic

/-- At zero wave vector and positive energy Es, subtracting Ds/Ms from the inverse Kohn–Sham response and inverting gives χ = −Ms/Es, independent of the exchange splitting. -/
theorem uniform_susceptibility_eq_neg_spin_density_div_energy (Ds Es Ms : ℝ) (hDs : 0 < Ds) (hEs : 0 < Es) (hMs : 0 < Ms)
    (hne : (Ds - Es) / Ms - Ds / Ms ≠ 0) :
    1 / ((Ds - Es) / Ms - Ds / Ms) = (-Ms) / Es := by
  grind

/-- Inserting the three-term series z = 1/λ + λ/5 + λ³/175, with λ = 2·Qs/ds, into ds + Qs² − 2·Qs·z gives the magnon energy to fourth order in Qs, in units of E_F, as (1 − 4/(5·ds))·Qs² − 16·Qs⁴/(175·ds³). -/
theorem magnon_dispersion_from_truncated_series (Qs ds : ℝ) (hQs : 0 < Qs) (hds : 0 < ds) :
    ds + Qs ^ 2 - 2 * Qs * (1 / (2 * Qs / ds) + 2 * Qs / ds / 5 + (2 * Qs / ds) ^ 3 / 175) = (1 - 4 / (5 * ds)) * Qs ^ 2 - 16 * Qs ^ 4 / (175 * ds ^ 3) := by
  field_simp
  ring

/-- At Qs = 3·ds/4, where the magnon meets the spin-flip continuum, the energy of the edge z = 1 is ds·(9·ds − 8)/16 in units of E_F. -/
theorem continuum_edge_energy_at_critical_wave_vector (ds : ℝ) (hds : 0 < ds) :
    ds + (3 * ds / 4) ^ 2 - 2 * (3 * ds / 4) = ds * (9 * ds - 8) / 16 := by
  ring

/-- At Qs = 3·ds/4, the quadratic term (1 − 4/(5·ds))·Qs² of the magnon dispersion exceeds the continuum edge energy ds·(9·ds − 8)/16 by ds/20 in units of E_F, that is, by Δ/20. -/
theorem quadratic_dispersion_exceeds_edge_energy_by_twentieth_of_splitting (ds : ℝ) (hds : 0 < ds) :
    (1 - 4 / (5 * ds)) * (3 * ds / 4) ^ 2 - ds * (9 * ds - 8) / 16 = ds / 20 := by
  field_simp
  ring

end MagnonEnergyInAHomogeneousFerromagnetic
